import Mathlib

/-!
# Closure times and residual gaps in the filling of a tapered contact hole

A metal film grows on the wall of a circular contact hole. The closure time at a given depth is the hole diameter before filling divided by twice the horizontal growth rate there. u is the depth below the mouth divided by the hole depth H, w the mouth diameter and r the growth rate at the mouth. In the first theorem the diameter is wz = w·exp(−pu), the rate is Rz = r/(1 + qu) and the closure time is tc. After that, the diameter is w(1 − pu), and the rate divided by r is either 1 − qu (linear profile) or sq = 1 − 2qu + qu² (quadratic profile). In the last theorem, r and the linear profile describe growth along the surface normal, and m is the tangent of the wall's angle to the vertical.
-/

open Real

namespace ClosureTimesAndResidualGapsIn

/-- For an exponentially narrowing hole with the growth rate r/(1 + qu), the derivative of the closure time with respect to u is the closure time multiplied by the relative derivative of the diameter minus that of the rate. -/
theorem closure_time_deriv_exponential_diameter_hyperbolic_rate (u p q w r Rz wz tc : ℝ) (hu : 0 < u) (hp : 0 < p) (hq : 0 < q) (hw : 0 < w) (hr : 0 < r)
    (eRz : Rz = r / (1 + q * u)) (ewz : wz = w * exp ((-p) * u)) (etc : tc = wz / (2 * Rz)) :
    deriv (fun u ↦ w * exp ((-p) * u) / (2 * (r / (1 + q * u)))) u = tc * (deriv (fun u ↦ w * exp ((-p) * u)) u / wz - deriv (fun u ↦ r / (1 + q * u)) u / Rz) := by
  subst etc ewz eRz
  have hder1 : HasDerivAt (fun u ↦ w * exp ((-p) * u) / (2 * (r / (1 + q * u)))) _ u :=
    (((hasDerivAt_id' _).const_mul (-p)).exp.const_mul w).fun_div (((hasDerivAt_const _ r).fun_div (((hasDerivAt_id' _).const_mul q).const_add 1) (by positivity)).const_mul 2) (by positivity)
  have hder2 : HasDerivAt (fun u ↦ w * exp ((-p) * u)) _ u :=
    ((hasDerivAt_id' _).const_mul (-p)).exp.const_mul w
  have hder3 : HasDerivAt (fun u ↦ r / (1 + q * u)) _ u :=
    (hasDerivAt_const _ r).fun_div (((hasDerivAt_id' _).const_mul q).const_add 1) (by positivity)
  rw [hder1.deriv, hder2.deriv, hder3.deriv]
  field_simp

/-- For the linear profile, the closure time divided by its value at the mouth has the derivative (q − p)/(1 − qu)² with respect to u. -/
theorem relative_closure_time_deriv_linear_profile (u p q : ℝ) (hu : 0 < u) (hp : 0 < p) (hq : 0 < q) (hne : 1 - q * u ≠ 0)
    (hne1 : (1 - q * u) ^ 2 ≠ 0) :
    deriv (fun u ↦ (1 - p * u) / (1 - q * u)) u = (q - p) / (1 - q * u) ^ 2 := by
  have hder : HasDerivAt (fun u ↦ (1 - p * u) / (1 - q * u)) _ u :=
    (((hasDerivAt_id' _).const_mul p).const_sub 1).fun_div (((hasDerivAt_id' _).const_mul q).const_sub 1) hne
  rw [hder.deriv]
  ring

/-- For the linear profile, minus the local growth rate times the derivative of the closure time with respect to depth equals (p − q)/(2(H/w)(1 − qu)). For p ≥ q this is the tangent of the angle between the film surface and the hole axis at the closing point. -/
theorem wedge_angle_tangent_linear_profile (u p q w H r : ℝ) (hu : 0 < u) (hp : 0 < p) (hq : 0 < q) (hw : 0 < w) (hH : 0 < H)
    (hr : 0 < r) (hne : 1 - q * u ≠ 0) (hne1 : 2 * (H / w) * (1 - q * u) ≠ 0) :
    (-r) * (1 - q * u) * deriv (fun u ↦ w / (2 * r) * (1 - p * u) / (1 - q * u)) u / H = (p - q) / (2 * (H / w) * (1 - q * u)) := by
  have hder : HasDerivAt (fun u ↦ w / (2 * r) * (1 - p * u) / (1 - q * u)) _ u :=
    ((((hasDerivAt_id' _).const_mul p).const_sub 1).const_mul (w / (2 * r))).fun_div (((hasDerivAt_id' _).const_mul q).const_sub 1) hne
  rw [hder.deriv]
  field_simp
  ring

/-- For the quadratic profile, the closure time divided by its value at the mouth has the derivative (−sq′ − p(sq − u·sq′))/sq² with respect to u, where sq′ is the derivative of sq with respect to u. -/
theorem relative_closure_time_deriv_quadratic_profile (u p q sq : ℝ) (hu : 0 < u) (hp : 0 < p) (hq : 0 < q)
    (hne : 1 - 2 * q * u + q * u ^ 2 ≠ 0) (hne1 : sq ^ 2 ≠ 0)
    (esq : sq = 1 - 2 * q * u + q * u ^ 2) :
    deriv (fun u ↦ (1 - p * u) / (1 - 2 * q * u + q * u ^ 2)) u = ((-deriv (fun u ↦ 1 - 2 * q * u + q * u ^ 2) u) - p * (sq - u * deriv (fun u ↦ 1 - 2 * q * u + q * u ^ 2) u)) / sq ^ 2 := by
  subst esq
  have hder1 : HasDerivAt (fun u ↦ (1 - p * u) / (1 - 2 * q * u + q * u ^ 2)) _ u :=
    (((hasDerivAt_id' _).const_mul p).const_sub 1).fun_div ((((hasDerivAt_id' _).const_mul (2 * q)).const_sub 1).fun_add (((hasDerivAt_id' _).fun_pow 2).const_mul q)) hne
  have hder2 : HasDerivAt (fun u ↦ 1 - 2 * q * u + q * u ^ 2) _ u :=
    (((hasDerivAt_id' _).const_mul (2 * q)).const_sub 1).fun_add (((hasDerivAt_id' _).fun_pow 2).const_mul q)
  rw [hder1.deriv, hder2.deriv]
  ring

/-- For the quadratic profile, the value of p at which the closure time is stationary at the mouth, given by −sq′/(sq − u·sq′) at u = 0, is 2q. -/
theorem stationary_taper_at_mouth_quadratic_profile (q : ℝ) (hq : 0 < q)
    (hne : 1 - 2 * q * 0 + q * 0 ^ 2 - 0 * deriv (fun u ↦ 1 - 2 * q * u + q * u ^ 2) 0 ≠ 0) :
    (-deriv (fun u ↦ 1 - 2 * q * u + q * u ^ 2) 0) / (1 - 2 * q * 0 + q * 0 ^ 2 - 0 * deriv (fun u ↦ 1 - 2 * q * u + q * u ^ 2) 0) = 2 * q := by
  have hder : HasDerivAt (fun u ↦ 1 - 2 * q * u + q * u ^ 2) _ 0 :=
    (((hasDerivAt_id' _).const_mul (2 * q)).const_sub 1).fun_add (((hasDerivAt_id' _).fun_pow 2).const_mul q)
  rw [hder.deriv]
  ring

/-- For the quadratic profile, the hole diameter minus twice the wall film thickness at the mouth's closure time w/(2r), taken as a function of u, has zero derivative at u = (2q − p)/(2q). -/
theorem residual_gap_stationary_point_quadratic_profile (p q : ℝ) (hp : 0 < p) (hq : 0 < q) :
    deriv (fun u ↦ 1 - p * u - (1 - 2 * q * u + q * u ^ 2)) ((2 * q - p) / (2 * q)) = 0 := by
  have hder : HasDerivAt (fun u ↦ 1 - p * u - (1 - 2 * q * u + q * u ^ 2)) _ ((2 * q - p) / (2 * q)) :=
    (((hasDerivAt_id' _).const_mul p).const_sub 1).fun_sub ((((hasDerivAt_id' _).const_mul (2 * q)).const_sub 1).fun_add (((hasDerivAt_id' _).fun_pow 2).const_mul q))
  rw [hder.deriv]
  grind

/-- For the quadratic profile, the hole diameter minus twice the wall film thickness at the mouth's closure time w/(2r) equals (2q − p)²/(4q) times the mouth diameter at u = (2q − p)/(2q). -/
theorem residual_gap_at_stationary_point_quadratic_profile (p q : ℝ) (hp : 0 < p) (hq : 0 < q) :
    1 - p * ((2 * q - p) / (2 * q)) - (1 - 2 * q * ((2 * q - p) / (2 * q)) + q * ((2 * q - p) / (2 * q)) ^ 2) = (2 * q - p) ^ 2 / (4 * q) := by
  field_simp
  ring

/-- For growth along the surface normal, the expression (H/q)(m + sinh(qrt/H − arsinh m)) for the horizontal film thickness at the mouth after time t is zero at t = 0. -/
theorem normal_growth_film_thickness_initially_zero (q H r m : ℝ) (hq : 0 < q) (hH : 0 < H) (hr : 0 < r) (hm : 0 < m) :
    H / q * (m + sinh (q * r * 0 / H - arsinh m)) = 0 := by
  norm_num

end ClosureTimesAndResidualGapsIn
